import Mathlib

/-!
# Fine-structure algebra for the Coulomb field and the harmonic well

A Dirac electron moves in a central potential (atomic units, fine-structure constant α). Its order-α² energy shift is the sum of mass-velocity, Darwin and spin-orbit shifts, whose expressions are taken as given. Here l and j are the orbital and total angular momentum quantum numbers, and k counts radial nodes.

In the Coulomb field −Z/r, with principal quantum number N and l > 0, the Darwin shift vanishes and the mass-velocity shift is 1/(l+1/2) − 3/(4N) in units of −Z⁴α²/(2N³).

In the harmonic well ω²r²/2, n = 2k+l+3/2 is the unperturbed energy divided by ω. The eigenvalue of σ·L is lam: l for j = l+1/2 and −(l+1) for j = l−1/2, so lam(lam+1) = l(l+1). By the Laguerre recurrence, multiplying the normalised radial state k by x = ωr² gives states k, k+1, k−1 with coefficients 2k+l+3/2, −√((k+1)(k+l+3/2)), −√(k(k+l+1/2)).
-/

open Real

namespace FineStructureAlgebraForTheCoulomb

/-- In the Coulomb field, for j = l+1/2 and l > 0, adding the spin-orbit shift multiplies the mass-velocity term 1/(l+1/2) by 1 − 1/(2(l+1)). The product equals 1/(l+1), which is 1/(j+1/2). -/
theorem coulomb_mass_velocity_plus_spin_orbit_j_eq_l_plus_half (l : ℝ) (hl : 0 < l) :
    (1 - 1 / (2 * (l + 1))) / (l + 1 / 2) = 1 / (l + 1) := by
  field_simp
  ring

/-- In the Coulomb field, for j = l−1/2 and l > 0, adding the spin-orbit shift multiplies the mass-velocity term 1/(l+1/2) by 1 + 1/(2l). The product equals 1/l, which is 1/(j+1/2). -/
theorem coulomb_mass_velocity_plus_spin_orbit_j_eq_l_minus_half (l : ℝ) (hl : 0 < l) :
    (1 + 1 / (2 * l)) / (l + 1 / 2) = 1 / l := by
  field_simp

/-- For l > 0 and k > 0, the sum of the squares of the three recurrence coefficients, which represents ⟨x²⟩ in the harmonic well, equals [3(2k+l+3/2)² + 3/4 − l(l+1)]/2. -/
theorem harmonic_well_sum_of_squared_recurrence_coefficients (l k : ℝ) (hl : 0 < l) (hk : 0 < k) :
    (2 * k + l + 3 / 2) ^ 2 + (k + 1) * (k + l + 3 / 2) + k * (k + l + 1 / 2) = (3 * (2 * k + l + 3 / 2) ^ 2 + 3 / 4 - l * (l + 1)) / 2 := by
  ring

/-- In the harmonic well, in units of α²ω², the mass-velocity shift −[3n² + 3/4 − lam(lam+1)]/16, the Darwin shift 3/8 and the spin-orbit shift lam/4 add up to [21/4 − 3n² + lam(lam+5)]/16. -/
theorem harmonic_well_sum_of_three_shifts (n lam : ℝ) (hn : 0 < n) :
    (-(3 * n ^ 2 + 3 / 4 - lam * (lam + 1))) / 16 + 3 / 8 + lam / 4 = (21 / 4 - 3 * n ^ 2 + lam * (lam + 5)) / 16 := by
  ring

end FineStructureAlgebraForTheCoulomb
